import Mathlib

/-!
# Silica loading and nitride-to-oxide etch selectivity in phosphoric acid

Hot phosphoric acid etches silicon nitride and silicon oxide. Its bulk holds dissolved silica at number concentration Cb; Cs is the saturation concentration, in equilibrium with the oxide.

In the surface-exchange model, SiO₂ units detach at the constant rate kf per area and time and attach at the rate (kf / Cs) · Cb. Each unit occupies the volume Om in the film.

In the diffusion model, silica with diffusion coefficient D crosses a still layer of thickness dl. The concentration is Cs at the oxide and Cb at the layer's outer edge, with a linear profile between them; z is the distance from the oxide into the acid.

For the selectivity Ssym, the nitride etch rate rN is independent of Cb, and the oxide etch rate is r0 · (1 − Cb / Cs), where r0 is its value in silica-free acid. Ssym is the nitride rate divided by the oxide rate.
-/

open Real

namespace SilicaLoadingAndNitrideToOxide

/-- The volume per SiO₂ unit times the net detachment rate, detachment minus attachment, equals Om · kf · (1 − Cb / Cs). This is the rate at which the oxide gets thinner in the surface-exchange model. -/
theorem oxide_etch_rate_from_surface_exchange (kf Om Cs Cb : ℝ) (hkf : 0 < kf) (hOm : 0 < Om) (hCs : 0 < Cs) (hCb : 0 < Cb) :
    Om * (kf - kf / Cs * Cb) = Om * kf * (1 - Cb / Cs) := by
  ring

/-- For the linear concentration profile across the still layer, the Fick flux of silica away from the oxide is D · (Cs − Cb) / dl. -/
theorem diffusive_flux_of_linear_silica_profile (D dl Cs Cb z : ℝ) (hD : 0 < D) (hdl : 0 < dl) (hCs : 0 < Cs) (hCb : 0 < Cb) (hz : 0 < z) :
    (-D) * deriv (fun z ↦ Cs - (Cs - Cb) * z / dl) z = D * (Cs - Cb) / dl := by
  have hder : HasDerivAt (fun z ↦ Cs - (Cs - Cb) * z / dl) _ z :=
    (((hasDerivAt_id' _).const_mul (Cs - Cb)).div_const dl).const_sub Cs
  rw [hder.deriv]
  ring

/-- The relative change of the selectivity per relative change of the bulk silica concentration, taken as a derivative, equals Cb / (Cs − Cb). -/
theorem relative_sensitivity_of_selectivity_to_silica (Cs Cb rN r0 Ssym : ℝ) (hCs : 0 < Cs) (hCb : 0 < Cb) (hrN : 0 < rN) (hr0 : 0 < r0)
    (hne : r0 * (1 - Cb / Cs) ≠ 0) (hne1 : Ssym ≠ 0) (hne2 : Cs - Cb ≠ 0)
    (eSsym : Ssym = rN / (r0 * (1 - Cb / Cs))) :
    Cb * deriv (fun Cb ↦ rN / (r0 * (1 - Cb / Cs))) Cb / Ssym = Cb / (Cs - Cb) := by
  subst eSsym
  have hder : HasDerivAt (fun Cb ↦ rN / (r0 * (1 - Cb / Cs))) _ Cb :=
    (hasDerivAt_const _ rN).fun_div ((((hasDerivAt_id' _).div_const Cs).const_sub 1).const_mul r0) hne
  rw [hder.deriv]
  field_simp
  ring

end SilicaLoadingAndNitrideToOxide
